import Mathlib

/-!
# Sidewall diffusion and growth time of a GaN nanowire

A GaN wire of constant radius grows with Ga as the limiting species. Ga atoms land on the sidewall, diffuse along it and either desorb or reach the top. The base is reflecting, the top is a perfect sink, and the adatom density is steady at each wire length L. J is the number of Ga atoms landing per sidewall area and time, tau the mean time before desorption, and lam the diffusion length √(D·tau), so the diffusion coefficient is D = lam²/tau. At height z above the base, the adatom density is J·tau·(1 − cosh(z/lam)/cosh(L/lam)). The wire lengthens at the rate dL/dt = a + b·tanh(L/lam), where a is the direct growth rate and b the coefficient of the sidewall contribution, with a ≠ b. Growth starts from zero length at time zero.
-/

open Real

namespace SidewallDiffusionAndGrowthTimeOf

/-- The gradient of the Ga adatom density along the sidewall is zero at the base of the wire. -/
theorem adatom_density_gradient_zero_at_base (lam L J tau : ℝ) (hlam : 0 < lam) (hL : 0 < L) (hJ : 0 < J) (htau : 0 < tau) :
    deriv (fun z ↦ J * tau * (1 - cosh (z / lam) / cosh (L / lam))) 0 = 0 := by
  have hder : HasDerivAt (fun z ↦ J * tau * (1 - cosh (z / lam) / cosh (L / lam))) _ 0 :=
    ((((hasDerivAt_id' _).div_const lam).cosh.div_const (cosh (L / lam))).const_sub 1).const_mul (J * tau)
  rw [hder.deriv]
  norm_num

/-- The Ga adatom density on the sidewall is zero at the top of the wire. -/
theorem adatom_density_zero_at_top (lam L J tau : ℝ) (hlam : 0 < lam) (hL : 0 < L) (hJ : 0 < J) (htau : 0 < tau) :
    J * tau * (1 - cosh (L / lam) / cosh (L / lam)) = 0 := by
  field_simp
  ring

/-- For the given density profile, the diffusive flux of Ga adatoms at the top, −D times the density gradient there, equals J·lam·tanh(L/lam). -/
theorem adatom_flux_at_top_eq_tanh (lam L J tau : ℝ) (hlam : 0 < lam) (hL : 0 < L) (hJ : 0 < J) (htau : 0 < tau) :
    (-lam ^ 2) / tau * deriv (fun z ↦ J * tau * (1 - cosh (z / lam) / cosh (L / lam))) L = J * lam * tanh (L / lam) := by
  have hder : HasDerivAt (fun z ↦ J * tau * (1 - cosh (z / lam) / cosh (L / lam))) _ L :=
    ((((hasDerivAt_id' _).div_const lam).cosh.div_const (cosh (L / lam))).const_sub 1).const_mul (J * tau)
  rw [hder.deriv]
  rw [Real.tanh_eq_sinh_div_cosh]
  field_simp

/-- The formula for the growth time as a function of wire length gives time zero at zero length. -/
theorem growth_time_zero_at_zero_length (a b lam : ℝ) (ha : 0 < a) (hb : 0 < b) (hlam : 0 < lam) (hne : a ^ 2 - b ^ 2 ≠ 0) :
    lam * (a * 0 - b * log (cosh 0 + b / a * sinh 0)) / (a ^ 2 - b ^ 2) = 0 := by
  norm_num

end SidewallDiffusionAndGrowthTimeOf
